import Mathlib

/-!
# Above-threshold ionization: response of comb teeth and Freeman lines to wavelength and light shift

In above-threshold ionization of a model H₂ molecule by a short laser pulse, an electron absorbing n photons has drift energy nħω − Iₚ − Uₚ (a comb tooth), where Uₚ is the ponderomotive energy at release. The ground state is unshifted; a Rydberg level lies at −B + βUₚ relative to the field-free threshold. Its N-photon resonance occurs at Uₚ = Uᵣ = (Nħω − Iₚ + B)/β; electrons freed there with k further photons form a Freeman line.

Symbols (all positive reals): Wq is the photon energy ħω, lq the wavelength λ, Cq = 2πħc (so ħω = Cq/lq), Pq the ionization energy Iₚ, Bq the level's binding energy B, bq the light-shift ratio β, and kq is k. nq is n for a tooth and N for a resonance. Aq = Uₚ/λ² is proportional to the intensity.
-/

open Real

namespace AboveThresholdIonizationResponseOfComb

/-- The drift energy (N + k)ħω − Iₚ − Uᵣ of an electron freed at the resonance equals kħω − B + (β − 1)Uᵣ, where Uᵣ = (Nħω − Iₚ + B)/β. -/
theorem freeman_line_energy (Bq Pq bq nq kq Wq : ℝ) (hBq : 0 < Bq) (hPq : 0 < Pq) (hbq : 0 < bq) (hnq : 0 < nq)
    (hkq : 0 < kq) (hWq : 0 < Wq) :
    (nq + kq) * Wq - Pq - (nq * Wq - Pq + Bq) / bq = kq * Wq - Bq + (bq - 1) * (nq * Wq - Pq + Bq) / bq := by
  field_simp
  ring

/-- At fixed intensity, λ times the derivative of the tooth energy nħω − Iₚ − Uₚ with respect to λ equals −(nħω + 2Uₚ). -/
theorem comb_tooth_wavelength_response (lq Cq Aq Pq nq : ℝ) (hlq : 0 < lq) (hCq : 0 < Cq) (hAq : 0 < Aq) (hPq : 0 < Pq)
    (hnq : 0 < nq) :
    lq * deriv (fun lq ↦ nq * Cq / lq - Pq - Aq * lq ^ 2) lq = -(nq * Cq / lq + 2 * Aq * lq ^ 2) := by
  have hder : HasDerivAt (fun lq ↦ nq * Cq / lq - Pq - Aq * lq ^ 2) _ lq :=
    (((hasDerivAt_const _ (nq * Cq)).fun_div (hasDerivAt_id' _) (by positivity)).sub_const Pq).fun_sub (((hasDerivAt_id' _).fun_pow 2).const_mul Aq)
  rw [hder.deriv]
  field_simp
  ring

/-- For the Freeman line energy kħω − B, which applies at β = 1, λ times its derivative with respect to λ equals −kħω. -/
theorem freeman_line_wavelength_response (lq Cq Bq kq : ℝ) (hlq : 0 < lq) (hCq : 0 < Cq) (hBq : 0 < Bq) (hkq : 0 < kq) :
    lq * deriv (fun lq ↦ kq * Cq / lq - Bq) lq = (-kq) * Cq / lq := by
  have hder : HasDerivAt (fun lq ↦ kq * Cq / lq - Bq) _ lq :=
    ((hasDerivAt_const _ (kq * Cq)).fun_div (hasDerivAt_id' _) (by positivity)).sub_const Bq
  rw [hder.deriv]
  field_simp
  ring

/-- For β = 1 and Uᵣ = Nħω − Iₚ + B nonzero, λ times the derivative of Uᵣ/λ² with respect to λ equals −(2 + Nħω/Uᵣ)·Uᵣ/λ². Here Uᵣ/λ² is the resonant intensity up to a constant factor. -/
theorem resonant_intensity_wavelength_response (lq Cq Bq Pq nq : ℝ) (hlq : 0 < lq) (hCq : 0 < Cq) (hBq : 0 < Bq) (hPq : 0 < Pq)
    (hnq : 0 < nq) (hne : nq * Cq / lq - Pq + Bq ≠ 0) :
    lq * deriv (fun lq ↦ (nq * Cq / lq - Pq + Bq) / lq ^ 2) lq = (-(2 + nq * Cq / lq / (nq * Cq / lq - Pq + Bq))) * (nq * Cq / lq - Pq + Bq) / lq ^ 2 := by
  have hder : HasDerivAt (fun lq ↦ (nq * Cq / lq - Pq + Bq) / lq ^ 2) _ lq :=
    ((((hasDerivAt_const _ (nq * Cq)).fun_div (hasDerivAt_id' _) (by positivity)).sub_const Pq).add_const Bq).fun_div ((hasDerivAt_id' _).fun_pow 2) (by positivity)
  rw [hder.deriv]
  grind

/-- The derivative of the Freeman line energy with respect to β, taken at β = 1, equals Nħω − Iₚ + B, the value of Uᵣ at β = 1. -/
theorem freeman_line_light_shift_response (Bq Pq nq kq Wq : ℝ) (hBq : 0 < Bq) (hPq : 0 < Pq) (hnq : 0 < nq) (hkq : 0 < kq)
    (hWq : 0 < Wq) :
    deriv (fun bq ↦ (nq + kq) * Wq - Pq - (nq * Wq - Pq + Bq) / bq) 1 = nq * Wq - Pq + Bq := by
  have hder : HasDerivAt (fun bq ↦ (nq + kq) * Wq - Pq - (nq * Wq - Pq + Bq) / bq) _ 1 :=
    ((hasDerivAt_const _ (nq * Wq - Pq + Bq)).fun_div (hasDerivAt_id' _) (by positivity)).const_sub ((nq + kq) * Wq - Pq)
  rw [hder.deriv]
  ring

end AboveThresholdIonizationResponseOfComb
